import Mathlib

/-!
# Thermal phonon factors in indirect optical absorption

In an indirect semiconductor, the absorption of a photon near the gap is accompanied by the absorption or emission of a phonon. The phonons are in thermal equilibrium at temperature T, and those taking part all have the same energy E_p. The symbol x is the ratio E_p/(k_B T), with k_B the Boltzmann constant, and is positive. A phonon mode with energy counted from its ground state has the partition function 1/(1 − exp(−x)). Its mean phonon number N is the negative derivative of the logarithm of this function with respect to x. The rate of phonon absorption is proportional to N, and that of phonon emission to N + 1.
-/

open Real

namespace ThermalPhononFactorsInIndirectOptical

/-- The negative derivative of the logarithm of the phonon partition function 1/(1 − exp(−x)) with respect to x is the Bose–Einstein occupation 1/(exp(x) − 1). -/
theorem neg_deriv_log_partition_function_eq_bose_einstein (x : ℝ) (hx : 0 < x) (hne : 1 - exp (-x) ≠ 0) (hne1 : exp x - 1 ≠ 0) :
    -deriv (fun x ↦ log (1 / (1 - exp (-x)))) x = 1 / (exp x - 1) := by
  have hder : HasDerivAt (fun x ↦ log (1 / (1 - exp (-x)))) _ x :=
    ((hasDerivAt_const _ 1).fun_div ((hasDerivAt_id' _).fun_neg.exp.const_sub 1) hne).log (by positivity)
  rw [hder.deriv]
  simp only [Real.exp_add, Real.exp_sub, Real.exp_neg]
  field_simp
  ring

/-- The Bose–Einstein occupation 1/(exp(x) − 1) plus one equals 1/(1 − exp(−x)), the thermal factor of phonon emission. -/
theorem bose_einstein_add_one_eq_emission_factor (x : ℝ) (hx : 0 < x) (hne : exp x - 1 ≠ 0) (hne1 : 1 - exp (-x) ≠ 0) :
    1 / (exp x - 1) + 1 = 1 / (1 - exp (-x)) := by
  simp only [Real.exp_add, Real.exp_sub, Real.exp_neg]
  field_simp
  ring

end ThermalPhononFactorsInIndirectOptical
